import Mathlib

/-!
# Biaxial moduli of (100) and (111) textures in a strained cubic film

A cubic crystalline film on a substrate is under equal biaxial strain in its plane, with a free top surface. Either its (100) or its (111) planes lie parallel to the substrate. Linear elasticity is assumed, and the out-of-plane shears are zero.

The elastic constants C₁₁ and C₁₂ are a and b. The in-plane strain is x, and z1 is the strain normal to the film that minimises the elastic energy density of the (100) texture. The biaxial modulus of this texture is m1. The combination C₁₁ − C₁₂ − 2C₄₄ is d, so that C₄₄ appears as (a − b − d)/2. The biaxial modulus of the (111) texture is 6C₄₄(C₁₁ + 2C₁₂)/(C₁₁ + 2C₁₂ + 4C₄₄).
-/

open Real

namespace BiaxialModuliOfAndTexturesIn

/-- At the normal strain −2C₁₂/C₁₁ times the in-plane strain, the elastic energy density of the (100) texture equals its biaxial modulus times the square of the in-plane strain. -/
theorem energy_density_100_eq_biaxial_modulus_mul_strain_sq (a b x m1 z1 : ℝ) (ha : 0 < a) (hb : 0 < b) (hx : 0 < x)
    (em1 : m1 = a + b - 2 * b ^ 2 / a) (ez1 : z1 = (-2) * b * x / a) :
    a * (2 * x ^ 2 + z1 ^ 2) / 2 + b * (x ^ 2 + 2 * x * z1) = m1 * x ^ 2 := by
  subst ez1 em1
  field_simp
  ring

/-- The biaxial modulus of the (100) texture minus that of the (111) texture equals (C₁₁ + 2C₁₂)²d / (C₁₁(3C₁₁ − 2d)), where d = C₁₁ − C₁₂ − 2C₄₄. -/
theorem biaxial_modulus_100_sub_111 (a b d : ℝ) (ha : 0 < a) (hb : 0 < b) (hd : 0 < d)
    (hne : a + 2 * b + 4 * ((a - b - d) / 2) ≠ 0) (hne1 : a * (3 * a - 2 * d) ≠ 0) :
    a + b - 2 * b ^ 2 / a - 6 * ((a - b - d) / 2) * (a + 2 * b) / (a + 2 * b + 4 * ((a - b - d) / 2)) = (a + 2 * b) ^ 2 * d / (a * (3 * a - 2 * d)) := by
  grind

end BiaxialModuliOfAndTexturesIn
